import Mathlib

/-!
# Ridge regression versus least squares: the error of one eigenmode

An etch rate is predicted from correlated optical emission intensities by y = μ + Xβ + ε, with unpenalized intercept μ and uncorrelated zero-mean noise of standard deviation sg. X is fixed, centred and of full column rank. Ridge regression estimates β as (XᵀX + kI)⁻¹Xᵀy, with penalty k chosen independently of y; k = 0 gives least squares.

For one eigenmode of XᵀX, lam is the eigenvalue and a the component of β. Its estimate has mean lam·a/(lam + k) and variance sg²·lam/(lam + k)², taken here as premises. The symbol mode denotes its mean squared error, (sg²·lam + k²a²)/(lam + k)²; the least-squares error is sg²/lam.

Further, t = k/lam is the dimensionless penalty, r = a²·lam/sg² the squared signal-to-noise ratio, f the ridge error divided by the least-squares error, and z = r − 1. The theorems take k, lam, a, sg, t, r and z positive.
-/

open Real

namespace RidgeRegressionVersusLeastSquaresThe

/-- The squared bias and the variance of a mode's ridge estimate add up to (sg²·lam + k²a²)/(lam + k)². -/
theorem squared_bias_plus_variance_eq_mode_error (k lam a sg mode : ℝ) (hk : 0 < k) (hlam : 0 < lam) (ha : 0 < a) (hsg : 0 < sg)
    (emode : mode = (sg ^ 2 * lam + k ^ 2 * a ^ 2) / (lam + k) ^ 2) :
    (lam * a / (lam + k) - a) ^ 2 + sg ^ 2 * lam / (lam + k) ^ 2 = mode := by
  subst emode
  field_simp
  ring

/-- A mode's least-squares error minus its ridge error equals k(2sg² − ka² + k·sg²/lam)/(lam + k)². -/
theorem least_squares_error_minus_ridge_error (k lam a sg mode : ℝ) (hk : 0 < k) (hlam : 0 < lam) (ha : 0 < a) (hsg : 0 < sg)
    (emode : mode = (sg ^ 2 * lam + k ^ 2 * a ^ 2) / (lam + k) ^ 2) :
    sg ^ 2 / lam - mode = k * (2 * sg ^ 2 - k * a ^ 2 + k * sg ^ 2 / lam) / (lam + k) ^ 2 := by
  subst emode
  field_simp
  ring

/-- A mode's ridge error divided by its least-squares error is (1 + rt²)/(1 + t)², with t = k/lam and r = a²·lam/sg². -/
theorem relative_error_in_dimensionless_form (k lam a sg mode : ℝ) (hk : 0 < k) (hlam : 0 < lam) (ha : 0 < a) (hsg : 0 < sg)
    (emode : mode = (sg ^ 2 * lam + k ^ 2 * a ^ 2) / (lam + k) ^ 2) :
    mode / (sg ^ 2 / lam) = (1 + a ^ 2 * lam / sg ^ 2 * (k / lam) ^ 2) / (1 + k / lam) ^ 2 := by
  subst emode
  field_simp

/-- A mode's fractional gain over least squares, 1 − f, equals t(2 − (r − 1)t)/(1 + t)². -/
theorem fractional_gain_over_least_squares (t r f : ℝ) (ht : 0 < t) (hr : 0 < r) (ef : f = (1 + r * t ^ 2) / (1 + t) ^ 2) :
    1 - f = t * (2 - (r - 1) * t) / (1 + t) ^ 2 := by
  subst ef
  field_simp
  ring

/-- At fixed r, the derivative of the relative error with respect to the dimensionless penalty t is 2(rt − 1)/(1 + t)³. -/
theorem derivative_of_relative_error_in_penalty (t r : ℝ) (ht : 0 < t) (hr : 0 < r) :
    deriv (fun t ↦ (1 + r * t ^ 2) / (1 + t) ^ 2) t = 2 * (r * t - 1) / (1 + t) ^ 3 := by
  have hder : HasDerivAt (fun t ↦ (1 + r * t ^ 2) / (1 + t) ^ 2) _ t :=
    ((((hasDerivAt_id' _).fun_pow 2).const_mul r).const_add 1).fun_div (((hasDerivAt_id' _).const_add 1).fun_pow 2) (by positivity)
  rw [hder.deriv]
  field_simp
  ring

/-- The derivative of a mode's ridge error with respect to the penalty k vanishes at k = sg²/a². -/
theorem mode_error_stationary_penalty (lam a sg : ℝ) (hlam : 0 < lam) (ha : 0 < a) (hsg : 0 < sg) :
    deriv (fun k ↦ (sg ^ 2 * lam + k ^ 2 * a ^ 2) / (lam + k) ^ 2) (sg ^ 2 / a ^ 2) = 0 := by
  have hder : HasDerivAt (fun k ↦ (sg ^ 2 * lam + k ^ 2 * a ^ 2) / (lam + k) ^ 2) _ (sg ^ 2 / a ^ 2) :=
    ((((hasDerivAt_id' _).fun_pow 2).mul_const (a ^ 2)).const_add (sg ^ 2 * lam)).fun_div (((hasDerivAt_id' _).const_add lam).fun_pow 2) (by positivity)
  rw [hder.deriv]
  field_simp
  ring

/-- At the dimensionless penalty t = 1/r, the relative error equals r/(1 + r). -/
theorem relative_error_at_stationary_penalty (r : ℝ) (hr : 0 < r) :
    (1 + r * (1 / r) ^ 2) / (1 + 1 / r) ^ 2 = r / (1 + r) := by
  field_simp
  ring

/-- For a mode with r = 1 + z > 1, the relative error equals 1 at t = 2/z, so ridge regression and least squares have the same error there. -/
theorem ridge_error_equals_least_squares_at_break_even_penalty (z : ℝ) (hz : 0 < z) :
    (1 + (1 + z) * (2 / z) ^ 2) / (1 + 2 / z) ^ 2 = 1 := by
  field_simp
  ring

end RidgeRegressionVersusLeastSquaresThe
